import Mathlib

/-!
# Recombination through a uniform continuum of interface states

Electrons and holes recombine through independent single-electron levels at a silicon interface, spread uniformly in energy. Carriers are nondegenerate, both kinds have the same capture coefficient c, and emission rates keep their equilibrium values.

The electron and hole densities at the interface are n and p, m is the intrinsic density, and z = exp((E − Eᵢ)/kT) for a level at energy E, with Eᵢ the intrinsic level. Divided by c, the emission rates are m·z for electrons and m/z for holes. The mean occupation of the level is occ. Rates per level are given divided by c, and times multiplied by c.

The parameter t > 0 is defined by cosh t = (n + p)/(2m). For distant band edges and fixed n·p, temperature and interface parameters, the recombination rate summed over all levels is proportional to t/sinh t.
-/

open Real

namespace RecombinationThroughAUniformContinuumOf

/-- With the occupation occ = (n + m/z)/(n + p + m·z + m/z), the net electron flow from the conduction band into the level equals the net flow from the level into the valence band. -/
theorem occupation_balances_electron_and_hole_flows (n p m z occ : ℝ) (hn : 0 < n) (hp : 0 < p) (hm : 0 < m) (hz : 0 < z)
    (eocc : occ = (n + m / z) / (n + p + m * z + m / z)) :
    n * (1 - occ) - m * z * occ = p * occ - m / z * (1 - occ) := by
  subst eocc
  field_simp
  ring

/-- At this occupation, the net electron capture rate of the level, divided by c, is (n·p − m²)/(n + p + m·z + m/z). -/
theorem net_capture_rate_at_steady_occupation (n p m z occ : ℝ) (hn : 0 < n) (hp : 0 < p) (hm : 0 < m) (hz : 0 < z)
    (eocc : occ = (n + m / z) / (n + p + m * z + m / z)) :
    n * (1 - occ) - m * z * occ = (n * p - m ^ 2) / (n + p + m * z + m / z) := by
  subst eocc
  field_simp
  ring

/-- The mean net recombination count per capture cycle, (n·p − m²)/((n + m/z)(p + m·z)), divided by the sum of the mean waits for filling and emptying, equals (n·p − m²)/(n + p + m·z + m/z). -/
theorem cycle_count_over_cycle_time_eq_level_rate (n p m z : ℝ) (hn : 0 < n) (hp : 0 < p) (hm : 0 < m) (hz : 0 < z) :
    (n * p - m ^ 2) / ((n + m / z) * (p + m * z)) / (1 / (n + m / z) + 1 / (p + m * z)) = (n * p - m ^ 2) / (n + p + m * z + m / z) := by
  field_simp
  ring

/-- The derivative of the rate factor t/sinh t with respect to t is (sinh t − t·cosh t)/sinh² t for t > 0. -/
theorem deriv_of_rate_factor (t : ℝ) (ht : 0 < t) :
    deriv (fun t ↦ t / sinh t) t = (sinh t - t * cosh t) / (sinh t) ^ 2 := by
  have hder : HasDerivAt (fun t ↦ t / sinh t) _ t :=
    (hasDerivAt_id' _).fun_div (hasDerivAt_id' _).sinh (by positivity)
  rw [hder.deriv]
  ring

/-- The numerator sinh t − t·cosh t of the slope of the rate factor has the derivative −t·sinh t with respect to t, for t > 0. -/
theorem deriv_of_rate_slope_numerator (t : ℝ) (ht : 0 < t) :
    deriv (fun t ↦ sinh t - t * cosh t) t = (-t) * sinh t := by
  have hder : HasDerivAt (fun t ↦ sinh t - t * cosh t) _ t :=
    (hasDerivAt_id' _).sinh.fun_sub ((hasDerivAt_id' _).fun_mul (hasDerivAt_id' _).cosh)
  rw [hder.deriv]
  ring

end RecombinationThroughAUniformContinuumOf
